import Mathlib

/-!
# Y-factor measurement of an amplifier's gain and noise temperature

A noise diode, off (cold noise temperature xc) or on (hot noise temperature xh), feeds a linear, matched chain. The output power is proportional to the source temperature plus the chain's effective noise temperature. The hot-to-cold power ratio y gives this effective temperature as (xh − y·xc)/(y − 1); ep is a fractional error in y.

A receiver has noise temperature xr and power response per kelvin xk, both unchanged when an amplifier of gain xg and noise temperature xa is inserted before it. The measured powers (linear, not dB) are q1 (off) and q2 (on) for the receiver alone, and q3 (off) and q4 (on) with the amplifier. The variables s1, s2, s3, s4 are these same readings treated as independent, and tA = (xh·(s3 − s1) − xc·(s4 − s2))/(s4 − s3) is the amplifier noise temperature inferred from them.
-/

open Real

namespace YFactorMeasurementOfAnAmplifier

/-- At fixed Y-factor y and hot temperature, the derivative of the inferred effective noise temperature with respect to the cold temperature xc is −y/(y − 1). -/
theorem effective_temperature_deriv_cold_temperature (y xh xc : ℝ) (hy : 0 < y) (hxh : 0 < xh) (hxc : 0 < xc) (hne : y - 1 ≠ 0) :
    deriv (fun xc ↦ (xh - y * xc) / (y - 1)) xc = (-y) / (y - 1) := by
  have hder : HasDerivAt (fun xc ↦ (xh - y * xc) / (y - 1)) _ xc :=
    (((hasDerivAt_id' _).const_mul y).const_sub xh).div_const (y - 1)
  rw [hder.deriv]
  ring

/-- Replacing y by y·(1 + ep), with ep > 0, changes the inferred effective noise temperature by exactly −A·ep/(1 + ep·y/(y − 1)), where A = (xh − xc)·y/(y − 1)², provided the denominators are nonzero. -/
theorem effective_temperature_shift_from_finite_y_error (y xh xc ep : ℝ) (hy : 0 < y) (hxh : 0 < xh) (hxc : 0 < xc) (hep : 0 < ep)
    (hne : y * (1 + ep) - 1 ≠ 0) (hne1 : y - 1 ≠ 0) (hne2 : 1 + ep * y / (y - 1) ≠ 0)
    (hne3 : (y - 1) ^ 2 ≠ 0) :
    (xh - y * (1 + ep) * xc) / (y * (1 + ep) - 1) - (xh - y * xc) / (y - 1) = (-((xh - xc) * y / (y - 1) ^ 2)) * ep / (1 + ep * y / (y - 1)) := by
  grind

/-- The amplifier gain equals the hot-minus-cold power difference with the amplifier, q4 − q3, divided by the nonzero difference for the receiver alone, q2 − q1. -/
theorem gain_eq_ratio_of_power_differences (xh xc xr xa xg xk q1 q2 q3 q4 : ℝ) (hxh : 0 < xh) (hxc : 0 < xc) (hxr : 0 < xr)
    (hxa : 0 < xa) (hxg : 0 < xg) (hxk : 0 < xk) (hne : q2 - q1 ≠ 0)
    (eq1 : q1 = xk * (xc + xr)) (eq2 : q2 = xk * (xh + xr))
    (eq3 : q3 = xk * (xg * (xc + xa) + xr)) (eq4 : q4 = xk * (xg * (xh + xa) + xr)) :
    (q4 - q3) / (q2 - q1) = xg := by
  subst eq4 eq3 eq2 eq1
  grind

/-- If q4 ≠ q3, the four powers and the two source temperatures give the amplifier noise temperature as xa = (xh·(q3 − q1) − xc·(q4 − q2))/(q4 − q3). -/
theorem amplifier_temperature_from_four_readings (xh xc xr xa xg xk q1 q2 q3 q4 : ℝ) (hxh : 0 < xh) (hxc : 0 < xc) (hxr : 0 < xr)
    (hxa : 0 < xa) (hxg : 0 < xg) (hxk : 0 < xk) (hne : q4 - q3 ≠ 0)
    (eq1 : q1 = xk * (xc + xr)) (eq2 : q2 = xk * (xh + xr))
    (eq3 : q3 = xk * (xg * (xc + xa) + xr)) (eq4 : q4 = xk * (xg * (xh + xa) + xr)) :
    (xh * (q3 - q1) - xc * (q4 - q2)) / (q4 - q3) = xa := by
  subst eq4 eq3 eq2 eq1
  grind

/-- For the cold reading s1 of the receiver alone, s1 times the derivative of the inferred amplifier noise temperature with respect to s1 is −s1·xh/(s4 − s3). -/
theorem amplifier_temperature_sensitivity_to_receiver_cold_reading (xh xc s1 s2 s3 s4 : ℝ) (hxh : 0 < xh) (hxc : 0 < xc) (hs1 : 0 < s1) (hs2 : 0 < s2)
    (hs3 : 0 < s3) (hs4 : 0 < s4) (hne : s4 - s3 ≠ 0) :
    s1 * deriv (fun s1 ↦ (xh * (s3 - s1) - xc * (s4 - s2)) / (s4 - s3)) s1 = (-s1) * xh / (s4 - s3) := by
  have hder : HasDerivAt (fun s1 ↦ (xh * (s3 - s1) - xc * (s4 - s2)) / (s4 - s3)) _ s1 :=
    ((((hasDerivAt_id' _).const_sub s3).const_mul xh).sub_const (xc * (s4 - s2))).div_const (s4 - s3)
  rw [hder.deriv]
  ring

/-- For the hot reading s2 of the receiver alone, s2 times the derivative of the inferred amplifier noise temperature with respect to s2 is s2·xc/(s4 − s3). -/
theorem amplifier_temperature_sensitivity_to_receiver_hot_reading (xh xc s1 s2 s3 s4 : ℝ) (hxh : 0 < xh) (hxc : 0 < xc) (hs1 : 0 < s1) (hs2 : 0 < s2)
    (hs3 : 0 < s3) (hs4 : 0 < s4) (hne : s4 - s3 ≠ 0) :
    s2 * deriv (fun s2 ↦ (xh * (s3 - s1) - xc * (s4 - s2)) / (s4 - s3)) s2 = s2 * xc / (s4 - s3) := by
  have hder : HasDerivAt (fun s2 ↦ (xh * (s3 - s1) - xc * (s4 - s2)) / (s4 - s3)) _ s2 :=
    ((((hasDerivAt_id' _).const_sub s4).const_mul xc).const_sub (xh * (s3 - s1))).div_const (s4 - s3)
  rw [hder.deriv]
  ring

/-- For the cold reading s3 with the amplifier inserted, s3 times the derivative of the inferred amplifier noise temperature tA with respect to s3 is s3·(xh + tA)/(s4 − s3). -/
theorem amplifier_temperature_sensitivity_to_chain_cold_reading (xh xc s1 s2 s3 s4 tA : ℝ) (hxh : 0 < xh) (hxc : 0 < xc) (hs1 : 0 < s1) (hs2 : 0 < s2)
    (hs3 : 0 < s3) (hs4 : 0 < s4) (hne : s4 - s3 ≠ 0)
    (etA : tA = (xh * (s3 - s1) - xc * (s4 - s2)) / (s4 - s3)) :
    s3 * deriv (fun s3 ↦ (xh * (s3 - s1) - xc * (s4 - s2)) / (s4 - s3)) s3 = s3 * (xh + tA) / (s4 - s3) := by
  subst etA
  have hder : HasDerivAt (fun s3 ↦ (xh * (s3 - s1) - xc * (s4 - s2)) / (s4 - s3)) _ s3 :=
    ((((hasDerivAt_id' _).sub_const s1).const_mul xh).sub_const (xc * (s4 - s2))).fun_div ((hasDerivAt_id' _).const_sub s4) hne
  rw [hder.deriv]
  field_simp
  ring

/-- For the hot reading s4 with the amplifier inserted, s4 times the derivative of the inferred amplifier noise temperature tA with respect to s4 is −s4·(xc + tA)/(s4 − s3). -/
theorem amplifier_temperature_sensitivity_to_chain_hot_reading (xh xc s1 s2 s3 s4 tA : ℝ) (hxh : 0 < xh) (hxc : 0 < xc) (hs1 : 0 < s1) (hs2 : 0 < s2)
    (hs3 : 0 < s3) (hs4 : 0 < s4) (hne : s4 - s3 ≠ 0)
    (etA : tA = (xh * (s3 - s1) - xc * (s4 - s2)) / (s4 - s3)) :
    s4 * deriv (fun s4 ↦ (xh * (s3 - s1) - xc * (s4 - s2)) / (s4 - s3)) s4 = (-s4) * (xc + tA) / (s4 - s3) := by
  subst etA
  have hder : HasDerivAt (fun s4 ↦ (xh * (s3 - s1) - xc * (s4 - s2)) / (s4 - s3)) _ s4 :=
    ((((hasDerivAt_id' _).sub_const s2).const_mul xc).const_sub (xh * (s3 - s1))).fun_div ((hasDerivAt_id' _).sub_const s3) hne
  rw [hder.deriv]
  field_simp
  ring

end YFactorMeasurementOfAnAmplifier
